import Mathlib

/-!
# First quantum correction to the displacement moments of an atom in sphalerite

An atom of mass m, with displacement (x,y,z) of length r, moves independently in the potential V = ½αr² + βxyz + γr⁴. The following results, first order in β and γ, are taken as premises. Classically, ⟨x²⟩ = (kT/α)(1−20γkT/α²) and ⟨xyz⟩ = −β(kT)²/α³. Through order ħ², the quantum density keeps the classical form, with effective coefficients α_W = α[1−ε(1−40γkT/α²)], β_W = β(1−3ε) and γ_W = γ(1−4ε), where ε = αℓ²/kT and ℓ² = ħ²/(12mkT).

The theorems insert these coefficients into the classical moments, with γ replaced by 0. In them a is α, b is β and kT is the thermal energy, all assumed positive and held fixed. The variable of differentiation, l2, is ℓ². The hypotheses hne and hne1 say that denominators are nonzero at l2 = 0.
-/

open Real

namespace FirstQuantumCorrectionToTheDisplacement

/-- Without the quartic term, the mean-square displacement ⟨x²⟩ = kT/α_W, computed with the effective harmonic coefficient, has derivative 1 with respect to ℓ² at ℓ² = 0. -/
theorem mean_square_displacement_has_unit_slope_in_l2 (a kT : ℝ) (ha : 0 < a) (hkT : 0 < kT)
    (hne : a * (1 - a * 0 / kT * (1 - 40 * 0 * kT / a ^ 2)) ≠ 0)
    (hne1 : (a * (1 - a * 0 / kT * (1 - 40 * 0 * kT / a ^ 2))) ^ 2 ≠ 0) :
    deriv (fun l2 ↦ kT / (a * (1 - a * l2 / kT * (1 - 40 * 0 * kT / a ^ 2))) * (1 - 20 * (0 * (1 - 4 * (a * l2 / kT))) * kT / (a * (1 - a * l2 / kT * (1 - 40 * 0 * kT / a ^ 2))) ^ 2)) 0 = 1 := by
  have hder : HasDerivAt (fun l2 ↦ kT / (a * (1 - a * l2 / kT * (1 - 40 * 0 * kT / a ^ 2))) * (1 - 20 * (0 * (1 - 4 * (a * l2 / kT))) * kT / (a * (1 - a * l2 / kT * (1 - 40 * 0 * kT / a ^ 2))) ^ 2)) _ 0 :=
    ((hasDerivAt_const _ kT).fun_div ((((((hasDerivAt_id' _).const_mul a).div_const kT).mul_const (1 - 40 * 0 * kT / a ^ 2)).const_sub 1).const_mul a) (by positivity)).fun_mul ((((((((((hasDerivAt_id' _).const_mul a).div_const kT).const_mul 4).const_sub 1).const_mul 0).const_mul 20).mul_const kT).fun_div (((((((hasDerivAt_id' _).const_mul a).div_const kT).mul_const (1 - 40 * 0 * kT / a ^ 2)).const_sub 1).const_mul a).fun_pow 2) (by positivity)).const_sub 1)
  rw [hder.deriv]
  field_simp
  ring

/-- Without the quartic term and for β > 0, the third moment ⟨xyz⟩ = −β_W(kT)²/α_W³, computed with the effective coefficients, has derivative 0 with respect to ℓ² at ℓ² = 0. This is written as 1 plus the derivative being equal to 1. -/
theorem third_moment_has_zero_slope_in_l2 (a b kT : ℝ) (ha : 0 < a) (hb : 0 < b) (hkT : 0 < kT)
    (hne : (a * (1 - a * 0 / kT * (1 - 40 * 0 * kT / a ^ 2))) ^ 3 ≠ 0) :
    1 + deriv (fun l2 ↦ (-(b * (1 - 3 * (a * l2 / kT)))) * kT ^ 2 / (a * (1 - a * l2 / kT * (1 - 40 * 0 * kT / a ^ 2))) ^ 3) 0 = 1 := by
  have hder : HasDerivAt (fun l2 ↦ (-(b * (1 - 3 * (a * l2 / kT)))) * kT ^ 2 / (a * (1 - a * l2 / kT * (1 - 40 * 0 * kT / a ^ 2))) ^ 3) _ 0 :=
    (((((((hasDerivAt_id' _).const_mul a).div_const kT).const_mul 3).const_sub 1).const_mul b).fun_neg.mul_const (kT ^ 2)).fun_div (((((((hasDerivAt_id' _).const_mul a).div_const kT).mul_const (1 - 40 * 0 * kT / a ^ 2)).const_sub 1).const_mul a).fun_pow 3) (by positivity)
  rw [hder.deriv]
  ring

end FirstQuantumCorrectionToTheDisplacement
